import Mathlib

/-!
# Page's average entanglement entropy: terms of the deficit expansion

A pure state of two quantum systems is drawn from the Haar measure; m is the smaller Hilbert-space dimension and n the larger. Page's formula gives the average entanglement entropy in nats, ⟨S⟩ = ψ(mn+1) − ψ(n+1) − (m−1)/(2n), with ψ the digamma function. Expanding ψ by Binet's formula gives the mean deficit from maximal entropy, D = ln m − ⟨S⟩, as the asymptotic series D1f − D2f + D3f − ⋯, where

D1f = (m²−1)/(2mn),
D2f = (m²−1)/(12m²n²),
D3f = (m⁴−1)/(120m⁴n⁴).

Thus D2f enters with a minus sign. These expressions are taken as premises, and the theorems are algebraic identities for them, with m and n treated as positive real numbers. The comments use the aspect ratio r = m/n and the total dimension N = mn.
-/

open Real

namespace PageSAverageEntanglementEntropyTerms

/-- The leading term D1f of the entropy deficit equals (r − 1/N)/2, with r = m/n and N = mn. -/
theorem first_deficit_term_in_scaling_variables (m n D1f : ℝ) (hm : 0 < m) (hn : 0 < n) (eD1f : D1f = (m ^ 2 - 1) / (2 * m * n)) :
    D1f = (m / n - 1 / (m * n)) / 2 := by
  subst eD1f
  field_simp

/-- The term D2f, which is subtracted in the deficit expansion, equals the leading term D1f divided by 6N, six times the total dimension. -/
theorem second_deficit_term_eq_first_div_six_total_dim (m n D1f D2f : ℝ) (hm : 0 < m) (hn : 0 < n) (eD1f : D1f = (m ^ 2 - 1) / (2 * m * n))
    (eD2f : D2f = (m ^ 2 - 1) / (12 * m ^ 2 * n ^ 2)) :
    D2f = D1f / (6 * m * n) := by
  subst eD2f eD1f
  ring

/-- The third term D3f of the deficit expansion equals (r² − 1/N²)/(120N²). -/
theorem third_deficit_term_in_scaling_variables (m n D3f : ℝ) (hm : 0 < m) (hn : 0 < n)
    (eD3f : D3f = (m ^ 4 - 1) / (120 * m ^ 4 * n ^ 4)) :
    D3f = ((m / n) ^ 2 - 1 / (m * n) ^ 2) / (120 * (m * n) ^ 2) := by
  subst eD3f
  field_simp

/-- For one qubit (m = 2), the two-term approximation D1f − D2f to the entropy deficit equals 3/(4n) − 1/(16n²). -/
theorem two_term_deficit_for_one_qubit (n : ℝ) (hn : 0 < n) :
    (2 ^ 2 - 1) / (2 * 2 * n) - (2 ^ 2 - 1) / (12 * 2 ^ 2 * n ^ 2) = 3 / (4 * n) - 1 / (16 * n ^ 2) := by
  ring

/-- Collected in powers of 1/N, the two-term approximation D1f − D2f to the entropy deficit equals r/2 − (6 + r)/(12N) + 1/(12N²). -/
theorem two_term_deficit_in_powers_of_inverse_total_dim (m n D1f D2f : ℝ) (hm : 0 < m) (hn : 0 < n) (eD1f : D1f = (m ^ 2 - 1) / (2 * m * n))
    (eD2f : D2f = (m ^ 2 - 1) / (12 * m ^ 2 * n ^ 2)) :
    D1f - D2f = m / (2 * n) - (6 + m / n) / (12 * m * n) + 1 / (12 * (m * n) ^ 2) := by
  subst eD2f eD1f
  field_simp
  ring

end PageSAverageEntanglementEntropyTerms
